import Mathlib

/-!
# Series resistance and the Gummel-symmetry defect of an absolute-value velocity model

A transistor at fixed gate voltage is driven antisymmetrically, with the drain at Vₓ and the source at −Vₓ. A constant resistance r lies between each terminal and its channel end. In the absolute-value velocity model the static current is I = gV/(1 + |V|/(w·x)), where V is the voltage between the channel ends, g the channel conductance at V = 0, x the channel length and w the critical field.

The second derivative d²I/dVₓ² jumps at Vₓ = 0. The magnitude of this jump, 16g/(w·x·(1 + 2gr)³), is taken as given, so 1/(1 + 2gr)³ is its ratio to the jump without resistance. For a model fin, g = k/x, where k is the product of mobility, gate capacitance per area, gated perimeter and gate overdrive. The magnitude then reads 16kx/(w(x + 2kr)³).
-/

open Real

namespace SeriesResistanceAndTheGummelSymmetry

/-- For positive conductance g, the ratio 1/(1 + 2gr)³ of the jump with resistance to the jump without has derivative −6g with respect to the resistance r at r = 0. -/
theorem jump_ratio_deriv_at_zero_resistance (g : ℝ) (hg : 0 < g) (hne : (1 + 2 * g * 0) ^ 3 ≠ 0) :
    deriv (fun r ↦ 1 / (1 + 2 * g * r) ^ 3) 0 = (-6) * g := by
  have hder : HasDerivAt (fun r ↦ 1 / (1 + 2 * g * r) ^ 3) _ 0 :=
    (hasDerivAt_const _ 1).fun_div ((((hasDerivAt_id' _).const_mul (2 * g)).const_add 1).fun_pow 3) (by positivity)
  rw [hder.deriv]
  ring

/-- For positive x, k, w and r, the derivative of the jump magnitude 16kx/(w(x + 2kr)³) with respect to the channel length x, at fixed k, w and r, is 32k(kr − x)/(w(x + 2kr)⁴). -/
theorem jump_magnitude_deriv_wrt_channel_length (x k w r : ℝ) (hx : 0 < x) (hk : 0 < k) (hw : 0 < w) (hr : 0 < r) :
    deriv (fun x ↦ 16 * k * x / (w * (x + 2 * k * r) ^ 3)) x = 32 * k * (k * r - x) / (w * (x + 2 * k * r) ^ 4) := by
  have hder : HasDerivAt (fun x ↦ 16 * k * x / (w * (x + 2 * k * r) ^ 3)) _ x :=
    ((hasDerivAt_id' _).const_mul (16 * k)).fun_div ((((hasDerivAt_id' _).add_const (2 * k * r)).fun_pow 3).const_mul w) (by positivity)
  rw [hder.deriv]
  field_simp
  ring

end SeriesResistanceAndTheGummelSymmetry
